import Mathlib

/-!
# Hydrogen adsorption and ripple growth on a strained SiGe film

A coherently strained, isotropically elastic SiGe film on silicon, with equal elastic constants, is in equilibrium with ideal H₂ gas at pressure ps and temperature T. Hydrogen adsorbs dissociatively on N identical, independent sites per area, with adsorption constant ks (inverse pressure). The coverage is θ = √(ks·ps)/(1 + √(ks·ps)), and the surface free energy is gs = g₀ − N·k_B·T·ln(1 + √(ks·ps)), where g₀ is the clean-surface value. Surface stress is neglected, and gs is assumed positive and isotropic.

A small ripple of wavenumber q (2π over its wavelength) evolves by surface diffusion with mobility Ms > 0. Its amplitude varies as exp(s·t), with growth rate s = Ms·q³·(2·Us − gs·q). Here Us = (1 + ν)·E·ε²/(1 − ν), with Young's modulus E, Poisson's ratio ν and in-plane strain ε. The theorems are calculus and algebra steps that take these expressions as given.
-/

open Real

namespace HydrogenAdsorptionAndRippleGrowthOn

/-- The pressure times the pressure derivative of −ln(1 + √(ks·ps)), which is (gs − g₀)/(N·k_B·T), equals −θ/2. This is the Gibbs adsorption equation for the dissociative Langmuir layer, in units of N·k_B·T. -/
theorem log_pressure_derivative_of_reduced_surface_energy_eq_neg_half_coverage (ks ps : ℝ) (hks : 0 < ks) (hps : 0 < ps) :
    ps * deriv (fun ps ↦ -log (1 + √(ks * ps))) ps = (-√(ks * ps)) / (1 + √(ks * ps)) / 2 := by
  have hder : HasDerivAt (fun ps ↦ -log (1 + √(ks * ps))) _ ps :=
    (((((hasDerivAt_id' _).const_mul ks).sqrt (by positivity)).const_add 1).log (by positivity)).fun_neg
  rw [hder.deriv]
  grind

/-- The derivative of the ripple growth rate Ms·q³·(2·Us − gs·q) with respect to the wavenumber q is Ms·q²·(6·Us − 4·gs·q). -/
theorem wavenumber_derivative_of_ripple_growth_rate (q gs Us Ms : ℝ) (hq : 0 < q) (hgs : 0 < gs) (hUs : 0 < Us) (hMs : 0 < Ms) :
    deriv (fun q ↦ Ms * q ^ 3 * (2 * Us - gs * q)) q = Ms * q ^ 2 * (6 * Us - 4 * gs * q) := by
  have hder : HasDerivAt (fun q ↦ Ms * q ^ 3 * (2 * Us - gs * q)) _ q :=
    (((hasDerivAt_id' _).fun_pow 3).const_mul Ms).fun_mul (((hasDerivAt_id' _).const_mul gs).const_sub (2 * Us))
  rw [hder.deriv]
  ring

/-- At the wavenumber q = 3·Us/(2·gs), the ripple growth rate equals 27·Ms·Us⁴/(16·gs³). -/
theorem ripple_growth_rate_at_stationary_wavenumber (gs Us Ms : ℝ) (hgs : 0 < gs) (hUs : 0 < Us) (hMs : 0 < Ms) :
    Ms * (3 * Us / (2 * gs)) ^ 3 * (2 * Us - gs * (3 * Us / (2 * gs))) = 27 * Ms * Us ^ 4 / (16 * gs ^ 3) := by
  field_simp
  ring

end HydrogenAdsorptionAndRippleGrowthOn
